import Mathlib

/-!
# Ion recombination in a steady air stream

Air leaves an ioniser with equal number densities of positive and negative ions and flows on at uniform speed through a constant cross-section. The stream is steady and has no further ion source. Ions move with the air and are lost only by recombination of one positive with one negative ion; diffusion, drift and loss to walls are neglected.

x is the distance downstream of the ioniser outlet, U the air speed, and n0 the number density of each sign of ion at the outlet. nx is the number density of one sign of ion at x, given by n0/(1 + k·n0·x/U). k is the recombination coefficient: the number of recombination events per unit volume and time is k times the product of the positive and negative ion densities.
-/

open Real

namespace IonRecombinationInASteadyAir

/-- The density n(x) = n0/(1 + k·n0·x/U) of one sign of ion satisfies the recombination equation U·dn/dx = −k·n² at every x > 0. -/
theorem one_sign_density_satisfies_recombination_equation (x U k n0 nx : ℝ) (hx : 0 < x) (hU : 0 < U) (hk : 0 < k) (hn0 : 0 < n0)
    (enx : nx = n0 / (1 + k * n0 * x / U)) :
    U * deriv (fun x ↦ n0 / (1 + k * n0 * x / U)) x = (-k) * nx ^ 2 := by
  subst enx
  have hder : HasDerivAt (fun x ↦ n0 / (1 + k * n0 * x / U)) _ x :=
    (hasDerivAt_const _ n0).fun_div ((((hasDerivAt_id' _).const_mul (k * n0)).div_const U).const_add 1) (by positivity)
  rw [hder.deriv]
  field_simp
  ring

/-- The total ion density N = 2n, with n(x) = n0/(1 + k·n0·x/U), satisfies U·dN/dx = −(k/2)·N² at every x > 0. -/
theorem total_density_satisfies_recombination_equation_with_half_coefficient (x U k n0 nx : ℝ) (hx : 0 < x) (hU : 0 < U) (hk : 0 < k) (hn0 : 0 < n0)
    (enx : nx = n0 / (1 + k * n0 * x / U)) :
    U * deriv (fun x ↦ 2 * (n0 / (1 + k * n0 * x / U))) x = (-(k / 2)) * (2 * nx) ^ 2 := by
  subst enx
  have hder : HasDerivAt (fun x ↦ 2 * (n0 / (1 + k * n0 * x / U))) _ x :=
    ((hasDerivAt_const _ n0).fun_div ((((hasDerivAt_id' _).const_mul (k * n0)).div_const U).const_add 1) (by positivity)).const_mul 2
  rw [hder.deriv]
  field_simp
  ring

end IonRecombinationInASteadyAir
